import Mathlib

/-!
# Secular function and Gu–Eisenstat weights in divide-and-conquer diagonalisation

Divide-and-conquer diagonalisation of a real symmetric tridiagonal Fock matrix leads to the matrix D + ρzzᵀ, with D diagonal and ρ > 0. After deflation the diagonal entries dᵢ are distinct and every zᵢ is nonzero. The eigenvalues are then the roots of the secular function f(λ) = 1 + ρ Σᵢ zᵢ²/(dᵢ − λ). Given approximate roots μⱼ interlacing the poles dᵢ, the Gu–Eisenstat weights ẑᵢ² are defined by ∏ⱼ (μⱼ − λ)/(dⱼ − λ) = 1 + Σᵢ ρẑᵢ²/(dᵢ − λ).

In the theorems, y is the spectral variable λ; p1, p2, p3 are the poles d₁, d₂, d₃; g1, g2 are the components z₁, z₂; rr is ρ; and k1, k2, k3 are the approximate roots μ₁, μ₂, μ₃. Both theorems take their variables to be positive reals.
-/

open Real

namespace SecularFunctionAndGuEisenstatWeights

/-- Away from its poles, the two-pole secular function has the derivative f′(λ) = ρ [z₁²/(d₁ − λ)² + z₂²/(d₂ − λ)²]. -/
theorem two_pole_secular_function_derivative (p1 p2 g1 g2 rr y : ℝ) (hp1 : 0 < p1) (hp2 : 0 < p2) (hg1 : 0 < g1) (hg2 : 0 < g2)
    (hrr : 0 < rr) (hy : 0 < y) (hne : p1 - y ≠ 0) (hne1 : p2 - y ≠ 0)
    (hne2 : (p1 - y) ^ 2 ≠ 0) (hne3 : (p2 - y) ^ 2 ≠ 0) :
    deriv (fun y ↦ 1 + rr * (g1 ^ 2 / (p1 - y) + g2 ^ 2 / (p2 - y))) y = rr * (g1 ^ 2 / (p1 - y) ^ 2 + g2 ^ 2 / (p2 - y) ^ 2) := by
  have hder : HasDerivAt (fun y ↦ 1 + rr * (g1 ^ 2 / (p1 - y) + g2 ^ 2 / (p2 - y))) _ y :=
    ((((hasDerivAt_const _ (g1 ^ 2)).fun_div ((hasDerivAt_id' _).const_sub p1) hne).fun_add ((hasDerivAt_const _ (g2 ^ 2)).fun_div ((hasDerivAt_id' _).const_sub p2) hne1)).const_mul rr).const_add 1
  rw [hder.deriv]
  ring

/-- For three distinct poles dᵢ and λ different from each of them, ∏ⱼ (μⱼ − λ)/(dⱼ − λ) equals 1 + Σᵢ cᵢ/(dᵢ − λ). The coefficient cᵢ is the product of μⱼ − dᵢ over all j, divided by the product of dⱼ − dᵢ over j ≠ i. -/
theorem three_pole_gu_eisenstat_partial_fractions (p1 p2 p3 k1 k2 k3 y : ℝ) (hp1 : 0 < p1) (hp2 : 0 < p2) (hp3 : 0 < p3) (hk1 : 0 < k1)
    (hk2 : 0 < k2) (hk3 : 0 < k3) (hy : 0 < y) (hne : (p1 - y) * (p2 - y) * (p3 - y) ≠ 0)
    (hne1 : (p2 - p1) * (p3 - p1) * (p1 - y) ≠ 0)
    (hne2 : (p1 - p2) * (p3 - p2) * (p2 - y) ≠ 0)
    (hne3 : (p1 - p3) * (p2 - p3) * (p3 - y) ≠ 0) :
    (k1 - y) * (k2 - y) * (k3 - y) / ((p1 - y) * (p2 - y) * (p3 - y)) = 1 + (k1 - p1) * (k2 - p1) * (k3 - p1) / ((p2 - p1) * (p3 - p1) * (p1 - y)) + (k1 - p2) * (k2 - p2) * (k3 - p2) / ((p1 - p2) * (p3 - p2) * (p2 - y)) + (k1 - p3) * (k2 - p3) * (k3 - p3) / ((p1 - p3) * (p2 - p3) * (p3 - y)) := by
  grind

end SecularFunctionAndGuEisenstatWeights
